import Mathlib

/-!
# Electron–phonon scattering into and out of an electronic state

An electronic state exchanges electrons with other states by emitting or absorbing a phonon of energy W. In the golden rule, each process carries a statistical weight made of occupations: nocc is the thermal occupation number of the phonon mode, and focc is the Fermi occupation of the other electronic state, which lies W below or W above the state considered.

The occupation of the state considered is pocc at time t. Its electron leaves at the rate ra when the state is filled, and an electron enters at the rate rb when it is empty. The other occupations are held fixed, so ra and rb are constant. The stationary occupation is rb/(ra + rb), and dp is the deviation from it at time zero, taken as positive.
-/

open Real

namespace ElectronPhononScatteringIntoAndOut

/-- For scattering to and from a state lower by one phonon energy, the weight for leaving by phonon emission and the weight for entering by phonon absorption add up to nocc + 1 − focc. -/
theorem out_and_in_weights_add_for_lower_state (nocc focc : ℝ) (hnocc : 0 < nocc) (hfocc : 0 < focc) :
    (nocc + 1) * (1 - focc) + nocc * focc = nocc + 1 - focc := by
  ring

/-- For scattering to and from a state higher by one phonon energy, the weight for leaving by phonon absorption and the weight for entering by phonon emission add up to nocc + focc. -/
theorem out_and_in_weights_add_for_higher_state (nocc focc : ℝ) (hnocc : 0 < nocc) (hfocc : 0 < focc) :
    nocc * (1 - focc) + (nocc + 1) * focc = nocc + focc := by
  ring

/-- An occupation whose deviation from the stationary value decays exponentially at the rate ra + rb satisfies the rate equation with loss ra · pocc and gain rb · (1 − pocc). -/
theorem exponential_relaxation_satisfies_rate_equation (t ra rb dp pocc : ℝ) (ht : 0 < t) (hra : 0 < ra) (hrb : 0 < rb) (hdp : 0 < dp)
    (epocc : pocc = rb / (ra + rb) + dp * exp ((-(ra + rb)) * t)) :
    deriv (fun t ↦ rb / (ra + rb) + dp * exp ((-(ra + rb)) * t)) t = (-ra) * pocc + rb * (1 - pocc) := by
  subst epocc
  have hder : HasDerivAt (fun t ↦ rb / (ra + rb) + dp * exp ((-(ra + rb)) * t)) _ t :=
    (((hasDerivAt_id' _).const_mul (-(ra + rb))).exp.const_mul dp).const_add (rb / (ra + rb))
  rw [hder.deriv]
  field_simp
  ring

end ElectronPhononScatteringIntoAndOut
